import Mathlib

/-!
# The level cubic of the fourth Smorodinsky–Winternitz system

The fourth Smorodinsky–Winternitz system (ħ=m=1) has the potential V = −k/r + (b₁cos(φ/2) + b₂sin(φ/2))/√r in polar coordinates r, φ on the plane's double cover. Parabolic coordinates turn it into two shifted oscillators. Taken as given: the bound-state energies are −w²/2, where w is the positive root of P_N(w) = (N+1)w³ − 2kw² − b², with N=0,1,… and b=√(b₁²+b₂²).

In the theorems ks is k, bs is b>0, n stands for N+1, and q=−k>0 is the strength of a repulsive Coulomb term, for which V has minimum −bs²/(4q). The variables t (any real) and w (positive) are arguments of the cubic, Pgen is P_N(t) for k=−q, and lamgen is 27n²bs²/(32q³). Finally, u>0 is the frequency of a trial Gaussian in parabolic coordinates, centred at −√2(b₁,b₂)/u², whose mean kinetic and potential energies are taken as given.
-/

open Real

namespace TheLevelCubicOfTheFourth

/-- For k = −1, b = 1 and N = 0, the cubic t³ + 2t² − 1 factorizes as (t + 1)(t² + t − 1). -/
theorem example_ground_state_cubic_factorizes (t : ℝ) :
    t ^ 3 + 2 * t ^ 2 - 1 = (t + 1) * (t ^ 2 + t - 1) := by
  ring

/-- The repulsive-case potential q/r − bs/√r, taken in the direction where the numerator of its angular term is −bs, equals q(1/√r − bs/(2q))² plus the constant −bs²/(4q). -/
theorem radial_potential_completed_square (r q bs : ℝ) (hr : 0 < r) (hq : 0 < q) (hbs : 0 < bs) :
    q / r - bs / √r = q * (1 / √r - bs / (2 * q)) ^ 2 - bs ^ 2 / (4 * q) := by
  grind

/-- For a repulsive Coulomb term and any real t, the energy −t²/2 minus the potential minimum −bs²/(4q) equals n·t³/(4q) − Pgen/(4q). At a root of the cubic only the first term remains. -/
theorem energy_above_potential_minimum_via_cubic (q bs n t Pgen : ℝ) (hq : 0 < q) (hbs : 0 < bs) (hn : 0 < n)
    (ePgen : Pgen = n * t ^ 3 + 2 * q * t ^ 2 - bs ^ 2) :
    (-t ^ 2) / 2 + bs ^ 2 / (4 * q) = n * t ^ 3 / (4 * q) - Pgen / (4 * q) := by
  subst ePgen
  field_simp
  ring

/-- For a repulsive Coulomb term, the value of the cubic at −t equals its value at t minus 2n·t³. -/
theorem cubic_under_sign_reversal (q bs n t Pgen : ℝ) (hq : 0 < q) (hbs : 0 < bs) (hn : 0 < n)
    (ePgen : Pgen = n * t ^ 3 + 2 * q * t ^ 2 - bs ^ 2) :
    n * (-t) ^ 3 + 2 * q * (-t) ^ 2 - bs ^ 2 = Pgen - 2 * n * t ^ 3 := by
  subst ePgen
  ring

/-- For w > 0 and any real ks, the function P_N(w)/w² = n·w − 2ks − bs²/w² has derivative n + 2bs²/w³ with respect to w. -/
theorem derivative_of_cubic_over_w_squared (w bs n ks : ℝ) (hw : 0 < w) (hbs : 0 < bs) (hn : 0 < n) :
    deriv (fun w ↦ n * w - 2 * ks - bs ^ 2 / w ^ 2) w = n + 2 * bs ^ 2 / w ^ 3 := by
  have hder : HasDerivAt (fun w ↦ n * w - 2 * ks - bs ^ 2 / w ^ 2) _ w :=
    (((hasDerivAt_id' _).const_mul n).sub_const (2 * ks)).fun_sub ((hasDerivAt_const _ (bs ^ 2)).fun_div ((hasDerivAt_id' _).fun_pow 2) (by positivity))
  rw [hder.deriv]
  field_simp
  ring

/-- For a repulsive Coulomb term, the cubic takes the value bs²(1/lamgen − 1) at the point −4q/(3n). -/
theorem cubic_value_at_negative_stationary_point (q bs n lamgen : ℝ) (hq : 0 < q) (hbs : 0 < bs) (hn : 0 < n)
    (elamgen : lamgen = 27 * n ^ 2 * bs ^ 2 / (32 * q ^ 3)) :
    n * ((-4) * q / (3 * n)) ^ 3 + 2 * q * ((-4) * q / (3 * n)) ^ 2 - bs ^ 2 = bs ^ 2 * (1 / lamgen - 1) := by
  subst elamgen
  field_simp
  ring

/-- The mean kinetic energy u⁵/(2(2bs² + u³)) and the mean potential energy −2u²(ks·u² + bs²)/(2bs² + u³) of the trial Gaussian add up to −u²/2 + u²P₀(u)/(2bs² + u³). -/
theorem gaussian_mean_energy_via_ground_state_cubic (u bs ks : ℝ) (hu : 0 < u) (hbs : 0 < bs) :
    u ^ 5 / (2 * (2 * bs ^ 2 + u ^ 3)) - 2 * u ^ 2 * (ks * u ^ 2 + bs ^ 2) / (2 * bs ^ 2 + u ^ 3) = (-u ^ 2) / 2 + u ^ 2 * (u ^ 3 - 2 * ks * u ^ 2 - bs ^ 2) / (2 * bs ^ 2 + u ^ 3) := by
  field_simp
  ring

end TheLevelCubicOfTheFourth
